import Mathlib

/-!
# Shear-lag stress profile across a strained stripe on an oxide layer

A long, linearly elastic stripe of width W and thickness Hs is bonded without slip to an oxide of thickness Tb and shear modulus Gs on a rigid base. It starts with uniform stress Sz across its width (tension positive) and relaxes at its free side walls. Strains are small, the strain along the stripe stays fixed, the stress normal to the layer is zero, and the stress across the width is uniform through the thickness. Cm is the plane-strain modulus of the stripe, and X is the position across the width, measured from mid-width. The shear-lag length is Qf = √(Cm·Hs·Tb/Gs). At X, uf = −(Sz·Qf/Cm)·sinh(X/Qf)/cosh(W/(2·Qf)) is the displacement from the initial, unsheared state, and sf = Sz·(1 − cosh(X/Qf)/cosh(W/(2·Qf))) is the stress across the width.
-/

open Real

namespace ShearLagStressProfileAcrossA

/-- The initial stress Sz plus Cm times the derivative of the displacement profile with respect to X equals the stress sf. -/
theorem stress_profile_from_displacement_by_hooke (X W Cm Hs Tb Gs Sz Qf sf : ℝ) (hX : 0 < X) (hW : 0 < W) (hCm : 0 < Cm) (hHs : 0 < Hs)
    (hTb : 0 < Tb) (hGs : 0 < Gs) (hSz : 0 < Sz) (eQf : Qf = √(Cm * Hs * Tb / Gs))
    (esf : sf = Sz * (1 - cosh (X / Qf) / cosh (W / (2 * Qf)))) :
    Sz + Cm * deriv (fun X ↦ (-(Sz * √(Cm * Hs * Tb / Gs) / Cm)) * sinh (X / √(Cm * Hs * Tb / Gs)) / cosh (W / (2 * √(Cm * Hs * Tb / Gs)))) X = sf := by
  subst esf eQf
  have hder : HasDerivAt (fun X ↦ (-(Sz * √(Cm * Hs * Tb / Gs) / Cm)) * sinh (X / √(Cm * Hs * Tb / Gs)) / cosh (W / (2 * √(Cm * Hs * Tb / Gs)))) _ X :=
    (((hasDerivAt_id' _).div_const (√(Cm * Hs * Tb / Gs))).sinh.const_mul (-(Sz * √(Cm * Hs * Tb / Gs) / Cm))).div_const (cosh (W / (2 * √(Cm * Hs * Tb / Gs))))
  rw [hder.deriv]
  field_simp
  ring

/-- The stripe thickness Hs times the derivative of the stress profile with respect to X equals the oxide's shear stress Gs·uf/Tb. -/
theorem stress_gradient_balances_oxide_shear (X W Cm Hs Tb Gs Sz Qf uf : ℝ) (hX : 0 < X) (hW : 0 < W) (hCm : 0 < Cm) (hHs : 0 < Hs)
    (hTb : 0 < Tb) (hGs : 0 < Gs) (hSz : 0 < Sz) (eQf : Qf = √(Cm * Hs * Tb / Gs))
    (euf : uf = (-(Sz * Qf / Cm)) * sinh (X / Qf) / cosh (W / (2 * Qf))) :
    Hs * deriv (fun X ↦ Sz * (1 - cosh (X / √(Cm * Hs * Tb / Gs)) / cosh (W / (2 * √(Cm * Hs * Tb / Gs))))) X = Gs * uf / Tb := by
  subst euf eQf
  have hder : HasDerivAt (fun X ↦ Sz * (1 - cosh (X / √(Cm * Hs * Tb / Gs)) / cosh (W / (2 * √(Cm * Hs * Tb / Gs))))) _ X :=
    ((((hasDerivAt_id' _).div_const (√(Cm * Hs * Tb / Gs))).cosh.div_const (cosh (W / (2 * √(Cm * Hs * Tb / Gs))))).const_sub 1).const_mul Sz
  rw [hder.deriv]
  grind

/-- The stress profile is zero at the side wall X = W/2. -/
theorem stress_profile_zero_at_side_wall (W Cm Hs Tb Gs Sz : ℝ) (hW : 0 < W) (hCm : 0 < Cm) (hHs : 0 < Hs) (hTb : 0 < Tb)
    (hGs : 0 < Gs) (hSz : 0 < Sz) :
    Sz * (1 - cosh (W / 2 / √(Cm * Hs * Tb / Gs)) / cosh (W / (2 * √(Cm * Hs * Tb / Gs)))) = 0 := by
  field_simp
  ring

end ShearLagStressProfileAcrossA
